import Mathlib

/-!
# Voltage deficits and delay-bound terms in a two-branch RC tree

A unit voltage step charges two initially uncharged capacitors, each of capacitance C, through a shared resistance 2r and branches 7r (output 1) and 4r (output 2). With θ = rC, s = t/θ is dimensionless time, and w1, w2 are the output voltage deficits 1−v₁ and 1−v₂. The theorems assume the circuit's solution w1 = (6/5)x − (1/5)x², w2 = (3/5)x + (2/5)x², where x = exp(−s/10).

The deficits integrated from t to infinity are taken as S₁ = θ(9·w1 + 2·w2) and S₂ = θ(2·w1 + 6·w2). The Rubinstein–Penfield–Horowitz delay bounds use the time constants T_P = ΣₖRₖₖC and T_Re = ΣₖRₖₑ²C/Rₑₑ, where Rₖₑ is the resistance shared by the paths from the source to outputs k and e. Here T_P = 15θ, T_R1 = (85/9)θ and T_R2 = (20/3)θ.
-/

open Real

namespace VoltageDeficitsAndDelayBoundTerms

/-- For output 1, the difference T_P·w1 − S₁, in units of θ, equals 6·exp(−s/10) − 2·exp(−s/5). -/
theorem tp_deficit_minus_area_output1 (s w1 w2 : ℝ) (hs : 0 < s) (ew1 : w1 = 6 / 5 * exp ((-s) / 10) - 1 / 5 * exp ((-s) / 5))
    (ew2 : w2 = 3 / 5 * exp ((-s) / 10) + 2 / 5 * exp ((-s) / 5)) :
    15 * w1 - (9 * w1 + 2 * w2) = 6 * exp ((-s) / 10) - 2 * exp ((-s) / 5) := by
  subst ew2 ew1
  ring

/-- For output 2, the difference T_P·w2 − S₂, in units of θ, equals 3·exp(−s/10) + 4·exp(−s/5). -/
theorem tp_deficit_minus_area_output2 (s w1 w2 : ℝ) (hs : 0 < s) (ew1 : w1 = 6 / 5 * exp ((-s) / 10) - 1 / 5 * exp ((-s) / 5))
    (ew2 : w2 = 3 / 5 * exp ((-s) / 10) + 2 / 5 * exp ((-s) / 5)) :
    15 * w2 - (2 * w1 + 6 * w2) = 3 * exp ((-s) / 10) + 4 * exp ((-s) / 5) := by
  subst ew2 ew1
  ring

/-- For output 1, the difference S₁ − T_R1·w1, in units of θ, equals (2/9)·(3·exp(−s/10) + 4·exp(−s/5)). -/
theorem area_minus_tr_deficit_output1 (s w1 w2 : ℝ) (hs : 0 < s) (ew1 : w1 = 6 / 5 * exp ((-s) / 10) - 1 / 5 * exp ((-s) / 5))
    (ew2 : w2 = 3 / 5 * exp ((-s) / 10) + 2 / 5 * exp ((-s) / 5)) :
    9 * w1 + 2 * w2 - 85 / 9 * w1 = 2 / 9 * (3 * exp ((-s) / 10) + 4 * exp ((-s) / 5)) := by
  subst ew2 ew1
  ring

/-- For output 2, the difference S₂ − T_R2·w2, in units of θ, equals (1/3)·(6·exp(−s/10) − 2·exp(−s/5)). -/
theorem area_minus_tr_deficit_output2 (s w1 w2 : ℝ) (hs : 0 < s) (ew1 : w1 = 6 / 5 * exp ((-s) / 10) - 1 / 5 * exp ((-s) / 5))
    (ew2 : w2 = 3 / 5 * exp ((-s) / 10) + 2 / 5 * exp ((-s) / 5)) :
    2 * w1 + 6 * w2 - 20 / 3 * w2 = 1 / 3 * (6 * exp ((-s) / 10) - 2 * exp ((-s) / 5)) := by
  subst ew2 ew1
  ring

/-- Fifty times the charging rate of output 1, dv₁/ds = −dw1/ds, equals the combination of deficits 6·w1 − 2·w2. -/
theorem charging_rate_from_deficits_output1 (s w1 w2 : ℝ) (hs : 0 < s) (ew1 : w1 = 6 / 5 * exp ((-s) / 10) - 1 / 5 * exp ((-s) / 5))
    (ew2 : w2 = 3 / 5 * exp ((-s) / 10) + 2 / 5 * exp ((-s) / 5)) :
    (-50) * deriv (fun s ↦ 6 / 5 * exp ((-s) / 10) - 1 / 5 * exp ((-s) / 5)) s = 6 * w1 - 2 * w2 := by
  subst ew2 ew1
  have hder : HasDerivAt (fun s ↦ 6 / 5 * exp ((-s) / 10) - 1 / 5 * exp ((-s) / 5)) _ s :=
    (((hasDerivAt_id' _).fun_neg.div_const 10).exp.const_mul (6 / 5)).fun_sub (((hasDerivAt_id' _).fun_neg.div_const 5).exp.const_mul (1 / 5))
  rw [hder.deriv]
  ring

/-- Fifty times the charging rate of output 2, dv₂/ds = −dw2/ds, equals the combination of deficits 9·w2 − 2·w1. -/
theorem charging_rate_from_deficits_output2 (s w1 w2 : ℝ) (hs : 0 < s) (ew1 : w1 = 6 / 5 * exp ((-s) / 10) - 1 / 5 * exp ((-s) / 5))
    (ew2 : w2 = 3 / 5 * exp ((-s) / 10) + 2 / 5 * exp ((-s) / 5)) :
    (-50) * deriv (fun s ↦ 3 / 5 * exp ((-s) / 10) + 2 / 5 * exp ((-s) / 5)) s = 9 * w2 - 2 * w1 := by
  subst ew2 ew1
  have hder : HasDerivAt (fun s ↦ 3 / 5 * exp ((-s) / 10) + 2 / 5 * exp ((-s) / 5)) _ s :=
    (((hasDerivAt_id' _).fun_neg.div_const 10).exp.const_mul (3 / 5)).fun_add (((hasDerivAt_id' _).fun_neg.div_const 5).exp.const_mul (2 / 5))
  rw [hder.deriv]
  ring

end VoltageDeficitsAndDelayBoundTerms
